import Mathlib

/-!
# Infrared detection of carbon in a silicon slab: derivatives of the error factor and the transmittance

A collimated infrared beam crosses a plane-parallel silicon slab at normal incidence, and the absorption coefficient of its carbon impurity is found from the transmittance, the transmitted intensity divided by the incident intensity. Intensity decays exponentially inside the slab. A is the total absorption coefficient, carbon plus silicon lattice, for intensity and the natural exponential; d is the slab thickness; r is the fraction of the intensity reflected at each face. The dimensionless thickness u is A times d.

With internally reflected light left out, transmittance noise of fixed standard deviation and a noise-free carbon-free reference of equal thickness, the first-order relative error of the carbon coefficient depends on thickness through the factor exp(u)/u. The transmittance with internal reflections adds the intensities of all passes, without interference.
-/

open Real

namespace InfraredDetectionOfCarbonInA

/-- For positive dimensionless thickness u, the thickness-dependent factor exp(u)/u of the relative error has the derivative exp(u)(u − 1)/u² with respect to u. -/
theorem deriv_relative_error_factor_wrt_dimensionless_thickness (u : ℝ) (hu : 0 < u) :
    deriv (fun u ↦ exp u / u) u = exp u * (u - 1) / u ^ 2 := by
  have hder : HasDerivAt (fun u ↦ exp u / u) _ u :=
    (hasDerivAt_id' _).exp.fun_div (hasDerivAt_id' _) (by positivity)
  rw [hder.deriv]
  ring

/-- At fixed thickness d and face reflectance r, the derivative of the transmittance with internal reflections with respect to the total absorption coefficient A is −d(1 − r)² exp(−Ad)(1 + r² exp(−2Ad))/(1 − r² exp(−2Ad))². -/
theorem deriv_transmittance_with_internal_reflections_wrt_absorption (A d r : ℝ) (hA : 0 < A) (hd : 0 < d) (hr : 0 < r)
    (hne : 1 - r ^ 2 * exp ((-2) * A * d) ≠ 0)
    (hne1 : (1 - r ^ 2 * exp ((-2) * A * d)) ^ 2 ≠ 0) :
    deriv (fun A ↦ (1 - r) ^ 2 * exp ((-A) * d) / (1 - r ^ 2 * exp ((-2) * A * d))) A = (-d) * (1 - r) ^ 2 * exp ((-A) * d) * (1 + r ^ 2 * exp ((-2) * A * d)) / (1 - r ^ 2 * exp ((-2) * A * d)) ^ 2 := by
  have hder : HasDerivAt (fun A ↦ (1 - r) ^ 2 * exp ((-A) * d) / (1 - r ^ 2 * exp ((-2) * A * d))) _ A :=
    (((hasDerivAt_id' _).fun_neg.mul_const d).exp.const_mul ((1 - r) ^ 2)).fun_div (((((hasDerivAt_id' _).const_mul (-2)).mul_const d).exp.const_mul (r ^ 2)).const_sub 1) hne
  rw [hder.deriv]
  ring

end InfraredDetectionOfCarbonInA
